import Mathlib

/-!
# The weight of a natural orbital in the odd-electron number

For a normalised many-electron state, the natural orbitals are the eigenvectors of the spin-summed one-particle density matrix γ, and their occupations are its eigenvalues. The odd-electron number is defined as the trace of 2γ − γ², so a natural orbital with occupation n contributes the weight n(2 − n) to it.

For one natural orbital, w1 and w2 are the probabilities of finding exactly one and exactly two electrons in it, and 1 − w1 − w2 is the probability of finding it empty. Its occupation is the mean electron number n = w1 + 2·w2. The variance of its electron number is the sum of the squared deviations of 0, 1 and 2 from this mean, each multiplied by its probability. The theorems are algebraic identities for the weight, in the real numbers n, w1 and w2.
-/

open Real

namespace TheWeightOfANaturalOrbital

/-- For a positive occupation n, the odd-electron weight n(2 − n) equals 1 minus the square of the deviation of n from single occupation. -/
theorem odd_electron_weight_eq_one_sub_sq_deviation_from_single_occupation (n : ℝ) (hn : 0 < n) :
    n * (2 - n) = 1 - (1 - n) ^ 2 := by
  ring

/-- For positive w1 and w2, the odd-electron weight n(2 − n) of an orbital with occupation n = w1 + 2·w2 equals the probability w1 that it holds exactly one electron plus the variance of its electron number. -/
theorem odd_electron_weight_eq_single_occupancy_probability_add_variance (w1 w2 : ℝ) (hw1 : 0 < w1) (hw2 : 0 < w2) :
    (w1 + 2 * w2) * (2 - w1 - 2 * w2) = w1 + ((1 - w1 - w2) * (w1 + 2 * w2) ^ 2 + w1 * (1 - w1 - 2 * w2) ^ 2 + w2 * (2 - w1 - 2 * w2) ^ 2) := by
  ring

end TheWeightOfANaturalOrbital
